import Mathlib

/-!
# Electron escape by diffusion and energy loss of an ion in a solid

An ion enters a solid through a flat surface and releases electrons inside it. In the steady state, one electron per unit time is released at depth z0 and diffuses with diffusivity Dd. Electrons lose the ability to escape at a constant rate 1/τ, and they leave through the surface at kk times their density there. Ls = √(Dd·τ) is the diffusion length, and z is the depth below the surface. The electron density is the number per unit depth; between surface and source it is Ls·exp(−z0/Ls)/(Dd + kk·Ls) · (cosh(z/Ls) + (kk·Ls/Dd)·sinh(z/Ls)).

For the ion, s is the length of path covered in the solid, Es the initial energy and Ss the stopping power at entry, taken as positive. The stopping power is proportional to the remaining energy, which is Es·exp(−Ss·s/Es).
-/

open Real

namespace ElectronEscapeByDiffusionAndEnergy

/-- For the electron density between surface and source, the diffusivity times the density gradient at the surface equals kk times the density there. -/
theorem electron_density_satisfies_surface_boundary_condition (z0 Ls Dd kk : ℝ) (hz0 : 0 < z0) (hLs : 0 < Ls) (hDd : 0 < Dd) (hkk : 0 < kk) :
    Dd * deriv (fun z ↦ Ls * exp ((-z0) / Ls) / (Dd + kk * Ls) * (cosh (z / Ls) + kk * Ls / Dd * sinh (z / Ls))) 0 = kk * (Ls * exp ((-z0) / Ls) / (Dd + kk * Ls) * (cosh (0 / Ls) + kk * Ls / Dd * sinh (0 / Ls))) := by
  have hder : HasDerivAt (fun z ↦ Ls * exp ((-z0) / Ls) / (Dd + kk * Ls) * (cosh (z / Ls) + kk * Ls / Dd * sinh (z / Ls))) _ 0 :=
    (((hasDerivAt_id' _).div_const Ls).cosh.fun_add (((hasDerivAt_id' _).div_const Ls).sinh.const_mul (kk * Ls / Dd))).const_mul (Ls * exp ((-z0) / Ls) / (Dd + kk * Ls))
  rw [hder.deriv]
  simp only [Real.sinh_eq, Real.cosh_eq, Real.tanh_eq_sinh_div_cosh]
  field_simp
  ring

/-- The outflow of electrons through the surface, kk times the density there, equals kk·Ls/(Dd + kk·Ls) times exp(−z0/Ls). -/
theorem surface_outflow_eq_exponential_in_source_depth (z0 Ls Dd kk : ℝ) (hz0 : 0 < z0) (hLs : 0 < Ls) (hDd : 0 < Dd) (hkk : 0 < kk) :
    kk * (Ls * exp ((-z0) / Ls) / (Dd + kk * Ls) * (cosh (0 / Ls) + kk * Ls / Dd * sinh (0 / Ls))) = kk * Ls / (Dd + kk * Ls) * exp ((-z0) / Ls) := by
  simp
  ring

/-- The derivative of the ion's remaining energy Es·exp(−Ss·s/Es) with respect to the path length s is −Ss·exp(−Ss·s/Es). -/
theorem deriv_ion_energy_along_path (s Ss Es : ℝ) (hs : 0 < s) (hSs : 0 < Ss) (hEs : 0 < Es) :
    deriv (fun s ↦ Es * exp ((-Ss) * s / Es)) s = (-Ss) * exp ((-Ss) * s / Es) := by
  have hder : HasDerivAt (fun s ↦ Es * exp ((-Ss) * s / Es)) _ s :=
    (((hasDerivAt_id' _).const_mul (-Ss)).div_const Es).exp.const_mul Es
  rw [hder.deriv]
  field_simp

end ElectronEscapeByDiffusionAndEnergy
